import Mathlib

/-!
# Field and threshold depth in front of magnet rows of alternating polarity

Infinite parallel magnet rows of alternating polarity, with centre spacing dd, lie behind a flat wall. The static field in front is current-free, B = −∇ψ, and vanishes at infinite depth. Only the fundamental harmonic is kept, with wavenumber ks = π/dd. The coordinate xs runs along the wall across the rows, from the centre of a row whose field points outward; ys is the distance from the wall.

In the two field-component theorems, bs is the harmonic's amplitude B₀ at the wall, and ψ = (bs/ks) exp(−ks·ys) cos(ks·xs).

In the threshold-depth theorem, bs is instead the magnitude of the normal wall field on strips of width ww centred on the rows, with zero normal field between them. Then B₀ = (4·bs/π) sin a, where a = π·ww/(2·dd), and the harmonic's magnitude falls to the threshold field ts at depth (dd/π) ln(B₀/ts).
-/

open Real

namespace FieldAndThresholdDepthInFront

/-- For positive xs, ys, ks and bs, the field component along the wall, B_x = −∂ψ/∂xs, of the one-mode potential equals bs·exp(−ks·ys)·sin(ks·xs). -/
theorem tangential_field_of_one_mode_potential (xs ys ks bs : ℝ) (hxs : 0 < xs) (hys : 0 < ys) (hks : 0 < ks) (hbs : 0 < bs) :
    -deriv (fun xs ↦ bs / ks * exp ((-ks) * ys) * cos (ks * xs)) xs = bs * exp ((-ks) * ys) * sin (ks * xs) := by
  have hder : HasDerivAt (fun xs ↦ bs / ks * exp ((-ks) * ys) * cos (ks * xs)) _ xs :=
    ((hasDerivAt_id' _).const_mul ks).cos.const_mul (bs / ks * exp ((-ks) * ys))
  rw [hder.deriv]
  field_simp

/-- For positive xs, ys, ks and bs, the field component normal to the wall, B_y = −∂ψ/∂ys, of the one-mode potential equals bs·exp(−ks·ys)·cos(ks·xs). -/
theorem normal_field_of_one_mode_potential (xs ys ks bs : ℝ) (hxs : 0 < xs) (hys : 0 < ys) (hks : 0 < ks) (hbs : 0 < bs) :
    -deriv (fun ys ↦ bs / ks * exp ((-ks) * ys) * cos (ks * xs)) ys = bs * exp ((-ks) * ys) * cos (ks * xs) := by
  have hder : HasDerivAt (fun ys ↦ bs / ks * exp ((-ks) * ys) * cos (ks * xs)) _ ys :=
    (((hasDerivAt_id' _).const_mul (-ks)).exp.const_mul (bs / ks)).mul_const (cos (ks * xs))
  rw [hder.deriv]
  field_simp

/-- At fixed strip width ww, strip field bs and threshold ts, the derivative of the fundamental's threshold depth (dd/π) ln(B₀/ts) with respect to the spacing dd is [ln(B₀/ts) − a cot a]/π, where a = π·ww/(2·dd) and B₀ = (4·bs/π) sin a. Here bs, ts, dd and ww are positive and sin a ≠ 0. -/
theorem threshold_depth_derivative_in_row_spacing (bs ts dd ww : ℝ) (hbs : 0 < bs) (hts : 0 < ts) (hdd : 0 < dd) (hww : 0 < ww)
    (hne : sin (π * ww / (2 * dd)) ≠ 0) :
    deriv (fun dd ↦ dd / π * log (4 * bs * sin (π * ww / (2 * dd)) / (π * ts))) dd = (log (4 * bs * sin (π * ww / (2 * dd)) / (π * ts)) - π * ww / (2 * dd) * cos (π * ww / (2 * dd)) / sin (π * ww / (2 * dd))) / π := by
  have hder : HasDerivAt (fun dd ↦ dd / π * log (4 * bs * sin (π * ww / (2 * dd)) / (π * ts))) _ dd :=
    ((hasDerivAt_id' _).div_const π).fun_mul (((((hasDerivAt_const _ (π * ww)).fun_div ((hasDerivAt_id' _).const_mul 2) (by positivity)).sin.const_mul (4 * bs)).div_const (π * ts)).log (by positivity))
  rw [hder.deriv]
  field_simp
  ring

end FieldAndThresholdDepthInFront
